import Mathlib

/-!
# Tail error of a singly subtractive Kramers–Kronig analysis: identities for its kernel and bound

For a linear, causal, passive medium with dielectric function ε₁+iε₂, a singly subtractive Kramers–Kronig analysis estimates ε₁ at photon energy E from ε₂ between 0 and a cutoff W, and from ε₁ at an anchor energy E₁, with E, E₁ < W. With integration energy ξ and ρ(ξ) = (2/π)ξε₂(ξ), the missing tail contributes t(E) = ∫ρ(ξ)/(ξ²−E²) dξ, integrated over ξ > W. The error, true value minus estimate, is t(E)−t(E₁) = qTη. Here T = t(E₁), q = (E²−E₁²)/(W²−E²), and η is a weighted average of (W²−E²)/(ξ²−E²) over the tail. The signed error bound qT is the tail integral of ρ(ξ)(E²−E₁²)/(ξ²−E₁²), divided by W²−E².

In the two algebraic identities the variables are energies: x = ξ, y = E, z = E₁, w = W. In the two derivative formulas they are squared energies: x = ξ², y = E², z = E₁², w = W².
-/

open Real

namespace TailErrorOfASinglySubtractive

/-- For positive energies with ξ different from E and E₁, the Kramers–Kronig kernel 1/(ξ²−E²) minus its value at the anchor, 1/(ξ²−E₁²), equals (E²−E₁²)/((ξ²−E²)(ξ²−E₁²)). -/
theorem subtracted_kernel_eq_product_form (x y z : ℝ) (hx : 0 < x) (hy : 0 < y) (hz : 0 < z) (hne : x ^ 2 - y ^ 2 ≠ 0)
    (hne1 : x ^ 2 - z ^ 2 ≠ 0) (hne2 : (x ^ 2 - y ^ 2) * (x ^ 2 - z ^ 2) ≠ 0) :
    1 / (x ^ 2 - y ^ 2) - 1 / (x ^ 2 - z ^ 2) = (y ^ 2 - z ^ 2) / ((x ^ 2 - y ^ 2) * (x ^ 2 - z ^ 2)) := by
  field_simp
  ring

/-- For positive energies with ξ ≠ E, the fraction (W²−E²)/(ξ²−E²) averaged in the shape factor η equals 1 − (ξ²−W²)/(ξ²−E²). -/
theorem shape_fraction_eq_one_sub_ratio (x y w : ℝ) (hx : 0 < x) (hy : 0 < y) (hw : 0 < w) (hne : x ^ 2 - y ^ 2 ≠ 0) :
    (w ^ 2 - y ^ 2) / (x ^ 2 - y ^ 2) = 1 - (x ^ 2 - w ^ 2) / (x ^ 2 - y ^ 2) := by
  field_simp
  ring

/-- For positive energies with E ≠ W, the derivative of the energy factor q = (E²−E₁²)/(W²−E²) with respect to E², at fixed anchor and cutoff, is (W²−E₁²)/(W²−E²)². -/
theorem deriv_energy_factor_wrt_squared_evaluation_energy (y z w : ℝ) (hy : 0 < y) (hz : 0 < z) (hw : 0 < w) (hne : w - y ≠ 0)
    (hne1 : (w - y) ^ 2 ≠ 0) :
    deriv (fun y ↦ (y - z) / (w - y)) y = (w - z) / (w - y) ^ 2 := by
  have hder : HasDerivAt (fun y ↦ (y - z) / (w - y)) _ y :=
    ((hasDerivAt_id' _).sub_const z).fun_div ((hasDerivAt_id' _).const_sub w) hne
  rw [hder.deriv]
  ring

/-- For positive energies with ξ ≠ E₁, the fraction (E²−E₁²)/(ξ²−E₁²) in the integrand of the signed bound qT has the derivative (E²−ξ²)/(ξ²−E₁²)² with respect to E₁², at fixed E and ξ. -/
theorem deriv_bound_fraction_wrt_squared_anchor_energy (x y z : ℝ) (hx : 0 < x) (hy : 0 < y) (hz : 0 < z) (hne : x - z ≠ 0)
    (hne1 : (x - z) ^ 2 ≠ 0) :
    deriv (fun z ↦ (y - z) / (x - z)) z = (y - x) / (x - z) ^ 2 := by
  have hder : HasDerivAt (fun z ↦ (y - z) / (x - z)) _ z :=
    ((hasDerivAt_id' _).const_sub y).fun_div ((hasDerivAt_id' _).const_sub x) hne
  rw [hder.deriv]
  ring

end TailErrorOfASinglySubtractive
